import Mathlib

/-!
# Screened Rutherford scattering and the transport mean free path

Nonrelativistic electrons of mass mm and energy ee scatter elastically from independent atoms of density n, with potential energy −Ze²exp(−r/a)/r (Gaussian units). Here zz is Z, qq is e² (the squared charge), aa is the screening length a, hb is ħ, and u = 1 − cos θ for scattering angle θ. The first Born approximation is taken as given: dσ/dΩ = (2·mm·Ze²/ħ²)²/(2k²u + 1/a²)², with k² = 2·mm·ee/ħ². Define K = Z²e⁴/(4·ee²) and the screening parameter η = ħ²/(8·mm·ee·a²). Weighting the cross-section by u and integrating over angles gives the transport mean free path λ_tr through 1/(nλ_tr) = 2πKL, where L(η) = ln((1 + η)/η) − 1/(1 + η). The variable y is η, x is 1/η, and Lx is ln(1 + x) − x/(1 + x).
-/

open Real

namespace ScreenedRutherfordScatteringAndTheTransport

/-- For positive u and positive parameters, the squared Born amplitude of the screened potential equals the screened Rutherford form K/(u + 2η)², with K = Z²e⁴/(4·ee²) and η = ħ²/(8·mm·ee·a²). -/
theorem born_cross_section_eq_screened_rutherford (u mm zz qq hb aa ee : ℝ) (hu : 0 < u) (hmm : 0 < mm) (hzz : 0 < zz) (hqq : 0 < qq)
    (hhb : 0 < hb) (haa : 0 < aa) (hee : 0 < ee) :
    (2 * mm * zz * qq / hb ^ 2) ^ 2 / (2 * (2 * mm * ee / hb ^ 2) * u + 1 / aa ^ 2) ^ 2 = zz ^ 2 * qq ^ 2 / (4 * ee ^ 2) / (u + 2 * hb ^ 2 / (8 * mm * ee * aa ^ 2)) ^ 2 := by
  field_simp
  ring

/-- For x > 0, the factor L of the transport cross-section, evaluated at η = 1/x, equals ln(1 + x) − x/(1 + x). -/
theorem transport_factor_in_inverse_screening_parameter (x Lx : ℝ) (hx : 0 < x) (eLx : Lx = log (1 + x) - x / (1 + x)) :
    log ((1 + 1 / x) / (1 / x)) - 1 / (1 + 1 / x) = Lx := by
  subst eLx
  field_simp
  ring

/-- For η > 0, the derivative of L with respect to the screening parameter η is −1/[η(1 + η)²]. -/
theorem deriv_transport_factor_wrt_screening_parameter (y : ℝ) (hy : 0 < y) :
    deriv (fun y ↦ log ((1 + y) / y) - 1 / (1 + y)) y = (-1) / (y * (1 + y) ^ 2) := by
  have hder : HasDerivAt (fun y ↦ log ((1 + y) / y) - 1 / (1 + y)) _ y :=
    ((((hasDerivAt_id' _).const_add 1).fun_div (hasDerivAt_id' _) (by positivity)).log (by positivity)).fun_sub ((hasDerivAt_const _ 1).fun_div ((hasDerivAt_id' _).const_add 1) (by positivity))
  rw [hder.deriv]
  field_simp
  ring

end ScreenedRutherfordScatteringAndTheTransport
